import Mathlib

/-!
# Unrestricted Hartree–Fock energy and level shifting in the two-site Hubbard model of H₂

H₂ is modelled by two orthonormal site orbitals with hopping matrix element −ts and on-site repulsion Us (ts, Us > 0). The site energy is zero and nuclear repulsion is omitted. In unrestricted Hartree–Fock theory, the spin-up and spin-down electrons occupy real orbitals described by angles p and q, with site occupations (1 ± sin p)/2 and (1 ± sin q)/2; angle zero is the bonding orbital. The energy is taken as given:

E = −ts(cos p + cos q) + (Us/2)(1 + sin p sin q).

The symbol gsym denotes ts sin p + (Us/2) cos p sin q.

The level-shifted iteration subtracts bs times the density matrix from the Fock matrix (bs > 0) and occupies each spin's lowest level. Linearised about an energy minimum for Us > 2ts, it multiplies the spin mode (opposite changes of p and q) by λₛ = (bs + 4ts²/Us)/(bs + Us) per step; this factor is also taken as given.
-/

open Real

namespace UnrestrictedHartreeFockEnergyAndLevel

/-- The derivative of the energy E with respect to the spin-up angle p, at fixed spin-down angle q, equals gsym = ts sin p + (Us/2) cos p sin q. -/
theorem energy_derivative_in_spin_up_angle (p q ts Us gsym : ℝ) (hts : 0 < ts) (hUs : 0 < Us)
    (egsym : gsym = ts * sin p + Us / 2 * cos p * sin q) :
    deriv (fun p ↦ (-ts) * (cos p + cos q) + Us / 2 * (1 + sin p * sin q)) p = gsym := by
  subst egsym
  have hder : HasDerivAt (fun p ↦ (-ts) * (cos p + cos q) + Us / 2 * (1 + sin p * sin q)) _ p :=
    (((hasDerivAt_id' _).cos.add_const (cos q)).const_mul (-ts)).fun_add ((((hasDerivAt_id' _).sin.mul_const (sin q)).const_add 1).const_mul (Us / 2))
  rw [hder.deriv]
  ring

/-- With both electrons in the bonding orbital (p = q = 0, the restricted solution), the energy is Us/2 − 2ts. -/
theorem restricted_solution_energy (ts Us : ℝ) (hts : 0 < ts) (hUs : 0 < Us) :
    (-ts) * (cos 0 + cos 0) + Us / 2 * (1 + sin 0 * sin 0) = Us / 2 - 2 * ts := by
  simp
  ring

/-- The spin-mode factor λₛ = (bs + 4ts²/Us)/(bs + Us) satisfies 1 − λₛ = (Us − 4ts²/Us)/(bs + Us). -/
theorem one_minus_spin_mode_factor (ts Us bs : ℝ) (hts : 0 < ts) (hUs : 0 < Us) (hbs : 0 < bs) :
    1 - (bs + 4 * ts ^ 2 / Us) / (bs + Us) = (Us - 4 * ts ^ 2 / Us) / (bs + Us) := by
  field_simp
  ring

end UnrestrictedHartreeFockEnergyAndLevel
